import Mathlib

/-!
# Stationary points of the energy of a charged sphere near a wall in salt solution

A sphere of radius R faces a flat wall across a gap h of 1:1 salt solution with permittivity ε and Debye length 1/κ, where h ≪ R and κR ≫ 1. Double-layer repulsion in the linear superposition approximation and nonretarded van der Waals attraction give, in Derjaguin's construction, the energy V = 4πεRψ₁ψ₂ exp(−κh) − AR/(6h), measured from infinite separation. This form is taken as given. Here ψ₁ and ψ₂ are the effective potentials of sphere and wall, of like sign, and A > 0 is the Hamaker constant.

In the theorems, x = κh is the reduced gap and lm = Aκ/(24πεψ₁ψ₂) is the reduced strength of attraction. With the energy scale B = 4πεRψ₁ψ₂, the reduced energy is V/B = exp(−x) − lm/x.
-/

open Real

namespace StationaryPointsOfTheEnergyOf

/-- For a positive reduced gap x and a positive attraction strength lm, the derivative of the reduced energy exp(−x) − lm/x with respect to x is (lm − x² exp(−x))/x². -/
theorem reduced_energy_derivative (x lm : ℝ) (hx : 0 < x) (hlm : 0 < lm) :
    deriv (fun x ↦ exp (-x) - lm / x) x = (lm - x ^ 2 * exp (-x)) / x ^ 2 := by
  have hder : HasDerivAt (fun x ↦ exp (-x) - lm / x) _ x :=
    (hasDerivAt_id' _).fun_neg.exp.fun_sub ((hasDerivAt_const _ lm).fun_div (hasDerivAt_id' _) (by positivity))
  rw [hder.deriv]
  field_simp
  ring

/-- For a positive reduced gap x, substituting the stationarity condition lm = x² exp(−x) into the reduced energy exp(−x) − lm/x gives (1 − x) exp(−x). -/
theorem reduced_energy_at_stationary_point (x : ℝ) (hx : 0 < x) :
    exp (-x) - x ^ 2 * exp (-x) / x = (1 - x) * exp (-x) := by
  field_simp

end StationaryPointsOfTheEnergyOf
